import Mathlib

/-!
# Solubility of aluminium oxide: its slope with respect to proton activity

Excess solid Al₂O₃ is in equilibrium with an aqueous solution. Temperature, water activity and the activity coefficients of the dissolved species are fixed. The symbol y > 0 is the proton activity, so pH = −log₁₀ y. By mass action, the concentrations of the mononuclear aluminium species are [Al³⁺] = a·y³, [Al(OH)²⁺] = q1·y², [Al(OH)₂⁺] = q2·y, [Al(OH)₃] = q3 and [Al(OH)₄⁻] = b/y. The positive constants a, q1, q2, q3 and b are the equilibrium constants for forming these species from the solid; they absorb the fixed activities and carry the unit of concentration. The solubility S is the sum of the concentrations of the species admitted. The two-species model keeps only Al³⁺ and Al(OH)₄⁻, so S = a·y³ + b/y. With all five species, S = a·y³ + q1·y² + q2·y + q3 + b/y.
-/

open Real

namespace SolubilityOfAluminiumOxideItsSlope

/-- In the two-species model, the derivative of the solubility with respect to the proton activity y is 3a·y² − b/y². -/
theorem two_species_solubility_derivative (a b y : ℝ) (ha : 0 < a) (hb : 0 < b) (hy : 0 < y) :
    deriv (fun y ↦ a * y ^ 3 + b / y) y = 3 * a * y ^ 2 - b / y ^ 2 := by
  have hder : HasDerivAt (fun y ↦ a * y ^ 3 + b / y) _ y :=
    (((hasDerivAt_id' _).fun_pow 3).const_mul a).fun_add ((hasDerivAt_const _ b).fun_div (hasDerivAt_id' _) (by positivity))
  rw [hder.deriv]
  ring

/-- With all five species, y·dS/dy, the slope of the solubility against ln y, equals 3a·y³ + 2q1·y² + q2·y − b/y. This is the sum of the concentrations of the dissolved aluminium species, each weighted by its charge number. -/
theorem five_species_solubility_log_slope_eq_aluminium_charge (a b y q1 q2 q3 : ℝ) (ha : 0 < a) (hb : 0 < b) (hy : 0 < y) (hq1 : 0 < q1) (hq2 : 0 < q2)
    (hq3 : 0 < q3) :
    y * deriv (fun y ↦ a * y ^ 3 + q1 * y ^ 2 + q2 * y + q3 + b / y) y = 3 * a * y ^ 3 + 2 * q1 * y ^ 2 + q2 * y - b / y := by
  have hder : HasDerivAt (fun y ↦ a * y ^ 3 + q1 * y ^ 2 + q2 * y + q3 + b / y) _ y :=
    ((((((hasDerivAt_id' _).fun_pow 3).const_mul a).fun_add (((hasDerivAt_id' _).fun_pow 2).const_mul q1)).fun_add ((hasDerivAt_id' _).const_mul q2)).add_const q3).fun_add ((hasDerivAt_const _ b).fun_div (hasDerivAt_id' _) (by positivity))
  rw [hder.deriv]
  field_simp
  ring

end SolubilityOfAluminiumOxideItsSlope
